import Mathlib

/-!
# Beam phase difference under tilt and focal spread, and the damping of half-spacing fringes

An electron lens multiplies spatial frequency k by exp(−iχ), χ(k) = π·ls·(zs+ds)·|k|² + (π/2)·cs·ls³·|k|⁴, with wavelength ls, spherical aberration coefficient cs, defocus zs and focus fluctuation ds. For a thin specimen, illumination with transverse wave vector s = (s1,s2) shifts k to k+s; ssq = |s|².

Beams k = (k1,k2) and k′ = (p1,p2) have phase difference χ(k+s)−χ(k′+s); kk = |k|², pp = |k′|², kds = k·s, pds = k′·s, acoef = π·ls·(kk−pp), bds = 2π·ls·(kds−pds).

For k = (gs,0), k′ = −k, this difference is Phig, with Ga = |k+s|², Gb = |k′+s|². Averaging over independent Gaussian fluctuations (focus standard deviation Δ, source 1/e half-angle α) damps this pair's half-spacing fringes by T₁ = exp(−zt²) with the phase kept to first order in the fluctuations, and T₂ = exp(−zt²/(1+t))/√(1+t) to second order. Both are taken as given; t = 8π²α²Δ²·gs², zt = 2πα·gs·(zs+cs·ls²·gs²).
-/

open Real

namespace BeamPhaseDifferenceUnderTiltAnd

/-- The derivative of the phase difference between two beams with respect to the focus fluctuation ds is acoef + bds: the value for axial illumination plus a term linear in the tilt. -/
theorem focus_derivative_of_phase_difference (ls cs zs ds k1 k2 p1 p2 s1 s2 kk pp acoef kds pds bds : ℝ) (hls : 0 < ls) (hcs : 0 < cs)
    (ekk : kk = k1 ^ 2 + k2 ^ 2) (epp : pp = p1 ^ 2 + p2 ^ 2)
    (eacoef : acoef = π * ls * (kk - pp)) (ekds : kds = k1 * s1 + k2 * s2)
    (epds : pds = p1 * s1 + p2 * s2) (ebds : bds = 2 * π * ls * (kds - pds)) :
    deriv (fun ds ↦ π * ls * (zs + ds) * ((k1 + s1) ^ 2 + (k2 + s2) ^ 2 - ((p1 + s1) ^ 2 + (p2 + s2) ^ 2)) + π / 2 * cs * ls ^ 3 * (((k1 + s1) ^ 2 + (k2 + s2) ^ 2) ^ 2 - ((p1 + s1) ^ 2 + (p2 + s2) ^ 2) ^ 2)) ds = acoef + bds := by
  subst ebds epds ekds eacoef epp ekk
  have hder : HasDerivAt (fun ds ↦ π * ls * (zs + ds) * ((k1 + s1) ^ 2 + (k2 + s2) ^ 2 - ((p1 + s1) ^ 2 + (p2 + s2) ^ 2)) + π / 2 * cs * ls ^ 3 * (((k1 + s1) ^ 2 + (k2 + s2) ^ 2) ^ 2 - ((p1 + s1) ^ 2 + (p2 + s2) ^ 2) ^ 2)) _ ds :=
    ((((hasDerivAt_id' _).const_add zs).const_mul (π * ls)).mul_const ((k1 + s1) ^ 2 + (k2 + s2) ^ 2 - ((p1 + s1) ^ 2 + (p2 + s2) ^ 2))).add_const (π / 2 * cs * ls ^ 3 * (((k1 + s1) ^ 2 + (k2 + s2) ^ 2) ^ 2 - ((p1 + s1) ^ 2 + (p2 + s2) ^ 2) ^ 2))
  rw [hder.deriv]
  ring

/-- For the opposite beams (gs,0) and (−gs,0), the phase difference is exactly 4π·ls·gs·s1·(zs + cs·ls²·gs² + ds + cs·ls²·ssq), where s1 is the tilt component along the first beam's spatial frequency. -/
theorem phase_difference_of_opposite_beams (ls cs gs zs ds s1 s2 Ga Gb Phig ssq : ℝ) (hls : 0 < ls) (hcs : 0 < cs) (hgs : 0 < gs)
    (eGa : Ga = (gs + s1) ^ 2 + s2 ^ 2) (eGb : Gb = ((-gs) + s1) ^ 2 + s2 ^ 2)
    (ePhig : Phig = π * ls * (zs + ds) * (Ga - Gb) + π / 2 * cs * ls ^ 3 * (Ga ^ 2 - Gb ^ 2))
    (essq : ssq = s1 ^ 2 + s2 ^ 2) :
    Phig = 4 * π * ls * gs * s1 * (zs + cs * ls ^ 2 * gs ^ 2 + ds + cs * ls ^ 2 * ssq) := by
  subst essq ePhig eGb eGa
  ring

/-- At fixed zt, the ratio T₂/T₁ = exp(zt² − zt²/(1+t))/√(1+t) of the two fringe damping factors has derivative zt² − 1/2 with respect to the focal-spread parameter t at t = 0. -/
theorem slope_of_fringe_damping_ratio_at_zero_focal_spread (zt : ℝ) (hne : √(1 + 0) ≠ 0) :
    deriv (fun t ↦ exp (zt ^ 2 - zt ^ 2 / (1 + t)) / √(1 + t)) 0 = zt ^ 2 - 1 / 2 := by
  have hder : HasDerivAt (fun t ↦ exp (zt ^ 2 - zt ^ 2 / (1 + t)) / √(1 + t)) _ 0 :=
    (((hasDerivAt_const _ (zt ^ 2)).fun_div ((hasDerivAt_id' _).const_add 1) (by positivity)).const_sub (zt ^ 2)).exp.fun_div (((hasDerivAt_id' _).const_add 1).sqrt (by positivity)) (by positivity)
  rw [hder.deriv]
  norm_num

end BeamPhaseDifferenceUnderTiltAnd
